import Mathlib

/-!
# Algebraic steps in the united-atom expansion of a diatomic electronic energy

Two point nuclei A and B of charges Za and Zb are clamped a distance d apart (atomic units, nonrelativistic electrons); Z = Za+Zb is the united-atom charge. An electron lies at distances a from A and b from B. Its elliptic coordinates are u = (a+b)/d and v = (a−b)/d, so a = d(u+v)/2 and b = d(u−v)/2.

For one electron with electronic Hamiltonian H, the trial function χ = exp(−Za·a−Zb·b) satisfies Hχ = (−Z²/2+U)χ, where U = Za·Zb·(d²−(a−b)²)/(2ab). Its mean energy lies above the united-atom value −Z²/2 by 2·Za·Zb·g·p²/(1+p+g·p²), with p = Z·d, q = (Za−Zb)·d and g = (q·coth(q)−1)/q², or g = 1/3 at q = 0. These formulas are taken as given; the theorems prove algebraic steps in the study of the energy at small d.
-/

open Real

namespace AlgebraicStepsInTheUnitedAtom

/-- The nuclei A and B lie at distances Zb·d/Z and Za·d/Z from the centre of nuclear charge. The sum of their squared distances, each weighted by the charge of that nucleus, equals Za·Zb·d²/Z. -/
theorem second_moment_about_centre_of_nuclear_charge (d Za Zb : ℝ) (hd : 0 < d) (hZa : 0 < Za) (hZb : 0 < Zb) :
    Za * (Zb * d / (Za + Zb)) ^ 2 + Zb * (Za * d / (Za + Zb)) ^ 2 = Za * Zb * d ^ 2 / (Za + Zb) := by
  field_simp
  ring

/-- In elliptic coordinates, the factor U/(Za·Zb) = (d²−(a−b)²)/(2ab) equals 2(1−v²)/(u²−v²). This is stated for positive u and v, away from the nuclei. -/
theorem residual_potential_in_elliptic_coordinates (d u v : ℝ) (hd : 0 < d) (hu : 0 < u) (hv : 0 < v)
    (hne : 2 * (d * (u + v) / 2) * (d * (u - v) / 2) ≠ 0) (hne1 : u ^ 2 - v ^ 2 ≠ 0) :
    (d ^ 2 - (d * v) ^ 2) / (2 * (d * (u + v) / 2) * (d * (u - v) / 2)) = 2 * (1 - v ^ 2) / (u ^ 2 - v ^ 2) := by
  grind

/-- For positive u and v, the quantity 2·Za·a + 2·Zb·b, which is minus the exponent of χ², equals p·u + q·v with p = (Za+Zb)·d and q = (Za−Zb)·d. -/
theorem trial_density_exponent_in_elliptic_coordinates (d Za Zb u v : ℝ) (hd : 0 < d) (hZa : 0 < Za) (hZb : 0 < Zb) (hu : 0 < u) (hv : 0 < v) :
    2 * Za * d * (u + v) / 2 + 2 * Zb * d * (u - v) / 2 = (Za + Zb) * d * u + (Za - Zb) * d * v := by
  ring

/-- For positive electron–nucleus distances a and b, the quantity (1/a² + 1/b²)/4 minus 1/(2ab) equals the square (1/a − 1/b)²/4. -/
theorem inverse_square_sum_minus_cross_term_is_square (a b : ℝ) (ha : 0 < a) (hb : 0 < b) :
    (1 / a ^ 2 + 1 / b ^ 2) / 4 - 1 / (2 * a * b) = (1 / a - 1 / b) ^ 2 / 4 := by
  ring

/-- For H₂⁺, where Za = Zb = 1, p = 2d and g = 1/3, the expression 2g·p²/(1+p+g·p²) for the rise of the trial energy above the united-atom value simplifies to 8d²/(3+6d+4d²). -/
theorem h2_plus_trial_energy_rise_simplified (d : ℝ) (hd : 0 < d) :
    2 * (1 / 3) * (2 * d) ^ 2 / (1 + 2 * d + (2 * d) ^ 2 / 3) = 8 * d ^ 2 / (3 + 6 * d + 4 * d ^ 2) := by
  field_simp
  ring

end AlgebraicStepsInTheUnitedAtom
